import Mathlib

/-!
# Acoustic-phonon scattering and energy balance of warm electrons

Nondegenerate electrons in one parabolic, isotropic valley of a pure crystal drift in a steady, homogeneous electric field E. They scatter quasi-elastically from longitudinal acoustic phonons, which stay in equilibrium at the lattice temperature T and are occupied according to equipartition.

The electron speed is v, the effective mass ms, the reduced Planck constant hb, and th = k_B·T is the thermal energy of the lattice. The crystal has density rh, sound speed us and deformation-potential coupling constant Xd. The mean free path is lac.

The heating parameter is p = (e·E·lac)²/(6·ms·us²·th), with e the elementary charge. For electrons described by a heated Maxwell distribution, tp is the electron temperature divided by T.
-/

open Real

namespace AcousticPhononScatteringAndEnergyBalance

/-- The golden-rule scattering rate, with equal contributions from phonon absorption and emission, equals v/lac. Here the mean free path is lac = π·hb⁴·rh·us²/(ms²·Xd²·th), which does not contain the electron speed. -/
theorem golden_rule_rate_eq_speed_div_mean_free_path (v hb ms th rh us Xd lac : ℝ) (hv : 0 < v) (hhb : 0 < hb) (hms : 0 < ms) (hth : 0 < th)
    (hrh : 0 < rh) (hus : 0 < us) (hXd : 0 < Xd)
    (elac : lac = π * hb ^ 4 * rh * us ^ 2 / (ms ^ 2 * Xd ^ 2 * th)) :
    2 * (2 * π / hb) * (Xd ^ 2 * th / (2 * rh * us ^ 2)) * (ms ^ 2 * v / (2 * π ^ 2 * hb ^ 3)) = v / lac := by
  subst elac
  field_simp

/-- For p > 0, the temperature ratio tp = (1 + √(1 + 2p))/2 satisfies the energy-balance equation 2·tp·(tp − 1) = p of the heated Maxwell distribution. -/
theorem heated_maxwell_temperature_ratio_satisfies_energy_balance (p tp : ℝ) (hp : 0 < p) (etp : tp = (1 + √(1 + 2 * p)) / 2) :
    2 * tp * (tp - 1) = p := by
  subst etp
  grind

end AcousticPhononScatteringAndEnergyBalance
